import Mathlib

/-!
# Potential in the depleted slot of a junction-barrier Schottky diode: parabola peak and mouth condition

A fully depleted slot of width L lies between p-type fingers of depth dd. Its donor density N and permittivity ε are uniform, and A = qN/ε, with q the elementary charge. The coordinate x runs from the mid-plane, and y is the depth below the metal contact. Walls and contact are grounded.

The depth-independent solution of Poisson's equation vanishing on the walls is the parabola p(x) = A(L²/4 − x²)/2. Expand it in modes cos(kk·x), with wavenumber kk = (2n+1)π/L, n = 0, 1, 2, …. For infinitely deep fingers, each mode of the potential is the corresponding mode of p times 1 − exp(−kk·y). For finite fingers, the potential at the mouth y = dd is assumed to be rr·p(x), with rr a positive ratio. This adds (rr − 1 + exp(−kk·dd))·sinh(kk·y)/sinh(kk·dd) to that factor.
-/

open Real

namespace PotentialInTheDepletedSlotOf

/-- On the mid-plane x = 0, the parabolic potential A(L²/4 − x²)/2 equals A·L²/8. -/
theorem parabolic_potential_at_midplane (L A : ℝ) (hL : 0 < L) (hA : 0 < A) :
    A * (L ^ 2 / 4 - 0 ^ 2) / 2 = A * L ^ 2 / 8 := by
  ring

/-- At the mouth y = dd, a mode's factor for infinitely deep fingers, 1 − exp(−kk·dd), and its finite-depth correction add up to rr, the assumed ratio of the mouth potential to the parabola. -/
theorem mode_factor_at_mouth_eq_mouth_ratio (kk dd rr : ℝ) (hkk : 0 < kk) (hdd : 0 < dd) (hrr : 0 < rr) :
    1 - exp ((-kk) * dd) + (rr - 1 + exp ((-kk) * dd)) * sinh (kk * dd) / sinh (kk * dd) = rr := by
  field_simp
  ring

end PotentialInTheDepletedSlotOf
